import Mathlib

/-!
# Copper loss under a molten solder bump: mass balance and cap geometry

A molten SnPb bump consumes a Cu film by dissolving Cu and by growing a Cu–Sn compound layer. The solder is initially Cu-free, the film is its only Cu source, and no metal leaves the joint. The symbol ws is the compound's Cu mass fraction. The symbol cs is the mass of dissolved Cu divided by the mass of the whole liquid: the saturation value, except where it is varied in a derivative.

Per unit layer thickness, the compound contains a Cu film thickness b₀ = r·ws, where r is the compound's density divided by that of Cu. Sn entering the layer releases its dissolved Cu, so the mass balance gives a net film consumption b = r·(ws − cs)/(1 − cs).

The bump is a spherical cap of height Hs on a circular pad of radius ar; Rs is the sphere's radius.
-/

open Real

namespace CopperLossUnderAMoltenSolder

/-- The relative difference (b₀ − b)/b₀ between the Cu contained in the compound and the net Cu taken from the film, written with the density ratio cancelled, equals cs(1 − ws)/[ws(1 − cs)]. -/
theorem relative_gap_between_compound_copper_and_net_consumption (cs ws : ℝ) (hcs : 0 < cs) (hws : 0 < ws) (hne : 1 - cs ≠ 0) (hne1 : ws * (1 - cs) ≠ 0) :
    (ws - (ws - cs) / (1 - cs)) / ws = cs * (1 - ws) / (ws * (1 - cs)) := by
  field_simp
  ring

/-- For a cap of height Hs > 0 on a pad of radius ar > 0, the sphere radius Rs = (ar² + Hs²)/(2Hs) satisfies (Hs − Rs)² + ar² = Rs². -/
theorem cap_sphere_radius_satisfies_pythagorean_relation (Hs ar Rs : ℝ) (hHs : 0 < Hs) (har : 0 < ar) (eRs : Rs = (ar ^ 2 + Hs ^ 2) / (2 * Hs)) :
    (Hs - Rs) ^ 2 + ar ^ 2 = Rs ^ 2 := by
  subst eRs
  field_simp
  ring

/-- The mass of dissolved Cu per unit mass of Cu-free solder, cs/(1 − cs), has the derivative 1/(1 − cs)² with respect to the liquid's Cu mass fraction cs, for cs > 0 and cs ≠ 1. -/
theorem derivative_of_dissolved_copper_per_solder_mass (cs : ℝ) (hcs : 0 < cs) (hne : 1 - cs ≠ 0) (hne1 : (1 - cs) ^ 2 ≠ 0) :
    deriv (fun cs ↦ cs / (1 - cs)) cs = 1 / (1 - cs) ^ 2 := by
  have hder : HasDerivAt (fun cs ↦ cs / (1 - cs)) _ cs :=
    (hasDerivAt_id' _).fun_div ((hasDerivAt_id' _).const_sub 1) hne
  rw [hder.deriv]
  ring

end CopperLossUnderAMoltenSolder
